import Mathlib

/-!
# Drain share of the channel charging current in a p-channel MOSFET with field-dependent mobility

A silicon pMOS transistor is treated in the gradual-channel approximation with drift current only, constant threshold voltage V_T and hole velocity μE/(1 + E/E_c), with μ constant. Signals are kept to first order in the time derivative. At a point a distance x from the source, in a channel of length L, xs is x/L and sv is the dc potential drop from the source to that point. The source-to-drain voltage is sd, su is the source-to-gate voltage minus |V_T|, and sk is E_c·L. The scaled dc current js is I₀L/(WμC_ox), with I₀ the hole current towards the drain, W the channel width and C_ox the gate capacitance per area; bs is js/sk. The weight ws is the fraction of the charging current at that point that goes to the drain, written in terms of sv, su and sd.
-/

open Real

namespace DrainShareOfTheChannelCharging

/-- For the dc channel profile, the expression (x/L + V/(E_c·L))/(1 + V_SD/(E_c·L)), with V the potential drop from the source at x, equals the drain weight written in terms of voltages alone. -/
theorem drain_weight_from_position_and_potential (su sd sk sv ws js bs xs : ℝ) (hsu : 0 < su) (hsd : 0 < sd) (hsk : 0 < sk) (hsv : 0 < sv)
    (hne : sd * (2 * su - sd) ≠ 0) (hne1 : js ≠ 0)
    (ews : ws = sv * (2 * su - sv) / (sd * (2 * su - sd)))
    (ejs : js = (su * sd - sd ^ 2 / 2) / (1 + sd / sk)) (ebs : bs = js / sk)
    (exs : xs = (su * sv - sv ^ 2 / 2 - bs * sv) / js) :
    (xs + sv / sk) / (1 + sd / sk) = ws := by
  subst exs ebs ejs ews
  grind

/-- The relative position x/L minus the drain weight equals V(V_SD − V)/(E_c·L·(2U − V_SD)), where V is the potential drop from the source at x and U is the source-to-gate voltage minus the threshold magnitude. -/
theorem relative_position_sub_drain_weight (su sd sk sv ws js bs xs : ℝ) (hsu : 0 < su) (hsd : 0 < sd) (hsk : 0 < sk) (hsv : 0 < sv)
    (hne : sd * (2 * su - sd) ≠ 0) (hne1 : js ≠ 0) (hne2 : sk * (2 * su - sd) ≠ 0)
    (ews : ws = sv * (2 * su - sv) / (sd * (2 * su - sd)))
    (ejs : js = (su * sd - sd ^ 2 / 2) / (1 + sd / sk)) (ebs : bs = js / sk)
    (exs : xs = (su * sv - sv ^ 2 / 2 - bs * sv) / js) :
    xs - ws = sv * (sd - sv) / (sk * (2 * su - sd)) := by
  subst exs ebs ejs ews
  field_simp
  ring

end DrainShareOfTheChannelCharging
